import Mathlib

/-!
# SiF₄ washout through a chamber and a mixed infrared cell

SiF₄ is pumped from a well-mixed chamber and passes through a line in plug flow to a well-mixed infrared cell. Production is steady, then stops at t = 0, with no source afterwards. Pumping speed and exhaust flow are constant, and chamber, line and cell start in steady state.

For the chamber, t is the time since the stop, n0 the steady SiF₄ number density, Vs the volume and Ss the pumping speed as volume per time.

For the cell, x is the time since the decay reached it, divided by the chamber time constant Vs/Ss. k is the cell time constant (cell volume over exhaust volume flow) divided by Vs/Ss, with k ≠ 1. H is the SiF₄ density in the cell divided by its steady value, and exp(−x) is the same ratio at the cell inlet.
-/

open Real

namespace SifWashoutThroughAChamberAnd

/-- The exponentially decaying SiF₄ density satisfies the chamber balance without a source: volume times the time derivative of the density equals minus pumping speed times density. -/
theorem chamber_washout_satisfies_balance (t n0 Vs Ss : ℝ) (ht : 0 < t) (hn0 : 0 < n0) (hVs : 0 < Vs) (hSs : 0 < Ss) :
    Vs * deriv (fun t ↦ n0 * exp ((-Ss) * t / Vs)) t = (-Ss) * n0 * exp ((-Ss) * t / Vs) := by
  have hder : HasDerivAt (fun t ↦ n0 * exp ((-Ss) * t / Vs)) _ t :=
    (((hasDerivAt_id' _).const_mul (-Ss)).div_const Vs).exp.const_mul n0
  rw [hder.deriv]
  field_simp

/-- The relative cell density H satisfies the balance of a mixed cell fed by an exponentially decaying inlet density: k times the derivative of H with respect to x, plus H, equals exp(−x). -/
theorem cell_density_satisfies_mixing_balance (x k H : ℝ) (hx : 0 < x) (hk : 0 < k) (hne : 1 - k ≠ 0)
    (eH : H = (exp (-x) - k * exp ((-x) / k)) / (1 - k)) :
    k * deriv (fun x ↦ (exp (-x) - k * exp ((-x) / k)) / (1 - k)) x + H = exp (-x) := by
  subst eH
  have hder : HasDerivAt (fun x ↦ (exp (-x) - k * exp ((-x) / k)) / (1 - k)) _ x :=
    ((hasDerivAt_id' _).fun_neg.exp.fun_sub (((hasDerivAt_id' _).fun_neg.div_const k).exp.const_mul k)).div_const (1 - k)
  rw [hder.deriv]
  field_simp
  ring

/-- The derivative of the relative cell density with respect to x is −(exp(−x) − exp(−x/k))/(1 − k). -/
theorem deriv_cell_density (x k : ℝ) (hx : 0 < x) (hk : 0 < k) (hne : 1 - k ≠ 0) :
    deriv (fun x ↦ (exp (-x) - k * exp ((-x) / k)) / (1 - k)) x = (-(exp (-x) - exp ((-x) / k))) / (1 - k) := by
  have hder : HasDerivAt (fun x ↦ (exp (-x) - k * exp ((-x) / k)) / (1 - k)) _ x :=
    ((hasDerivAt_id' _).fun_neg.exp.fun_sub (((hasDerivAt_id' _).fun_neg.div_const k).exp.const_mul k)).div_const (1 - k)
  rw [hder.deriv]
  field_simp
  ring

/-- The relative density in the mixed cell differs from that at its inlet by k·(exp(−x) − exp(−x/k))/(1 − k). -/
theorem cell_density_sub_inlet_density (x k H : ℝ) (hx : 0 < x) (hk : 0 < k) (hne : 1 - k ≠ 0)
    (eH : H = (exp (-x) - k * exp ((-x) / k)) / (1 - k)) :
    H - exp (-x) = k * (exp (-x) - exp ((-x) / k)) / (1 - k) := by
  subst eH
  field_simp
  ring

end SifWashoutThroughAChamberAnd
